import Mathlib

/-!
# Oxidation of a doped polysilicon film: growth rate and dopant amount

A doped polysilicon film oxidises from the top. Oxidant diffuses quasi-steadily through oxide of thickness x with diffusivity Dx and reacts at the silicon interface with first-order rate constant kr. Its concentration is cst just inside the outer surface and cint at the interface. A unit volume of oxide takes up Nx oxidant molecules, so the oxide grows at the rate kr·cint/Nx.

The film has remaining thickness y, initial thickness yi and initial dopant concentration ci; a is the silicon thickness consumed per oxide thickness grown. The constant segregation coefficient w is the dopant concentration in the film divided by that in the oxide at the interface. Dopant stays uniform in the film, leaves it only into the oxide and is frozen there. The resulting film concentration C = ci·(y/yi)^(1/(a·w) − 1) is taken as given; C·y is the film's dopant amount per area.
-/

open Real

namespace OxidationOfADopedPolysiliconFilm

/-- At the interface concentration cint = cst/(1 + kr·x/Dx), the oxidant flux diffusing through the oxide equals the flux consumed by the interface reaction. -/
theorem diffusion_flux_eq_reaction_flux (x Dx kr cst cint : ℝ) (hx : 0 < x) (hDx : 0 < Dx) (hkr : 0 < kr) (hcst : 0 < cst)
    (ecint : cint = cst / (1 + kr * x / Dx)) :
    Dx * (cst - cint) / x = kr * cint := by
  subst ecint
  field_simp
  ring

/-- With cint = cst/(1 + kr·x/Dx), the time per unit of oxide thickness grown, Nx/(kr·cint), is the sum of a reaction term Nx/(kr·cst) and a diffusion term Nx·x/(Dx·cst). -/
theorem time_per_oxide_thickness_eq_reaction_plus_diffusion (x Dx kr cst Nx cint : ℝ) (hx : 0 < x) (hDx : 0 < Dx) (hkr : 0 < kr) (hcst : 0 < cst)
    (hNx : 0 < Nx) (ecint : cint = cst / (1 + kr * x / Dx)) :
    Nx / (kr * cint) = Nx / (kr * cst) + Nx * x / (Dx * cst) := by
  subst ecint
  field_simp

/-- For the power-law concentration, the logarithm of the film's dopant amount per area is ln ci + (1/(a·w) − 1)·ln(y/yi) + ln y. Its derivative with respect to the film thickness y, multiplied by y, equals 1/(a·w). -/
theorem log_slope_of_dopant_amount_in_film_thickness (a w y yi ci : ℝ) (ha : 0 < a) (hw : 0 < w) (hy : 0 < y) (hyi : 0 < yi) (hci : 0 < ci) :
    y * deriv (fun y ↦ log ci + (1 / (a * w) - 1) * log (y / yi) + log y) y = 1 / (a * w) := by
  have hder : HasDerivAt (fun y ↦ log ci + (1 / (a * w) - 1) * log (y / yi) + log y) _ y :=
    (((((hasDerivAt_id' _).div_const yi).log (by positivity)).const_mul (1 / (a * w) - 1)).const_add (log ci)).fun_add ((hasDerivAt_id' _).log (by positivity))
  rw [hder.deriv]
  field_simp
  ring

end OxidationOfADopedPolysiliconFilm
